import Mathlib

/-!
# Alloy Disorder and Nonparabolic Density of States in SiGe

In a random SiGe layer, each site holds Si with probability xs and Ge otherwise, independently of the other sites. The site fluctuation that scatters electrons is 1 − xs on a Si site and −xs on a Ge site. In the scattering amplitude, each fluctuation carries a phase factor, and ph is the phase difference between two sites.

The electrons sit in an isotropic valley with the dispersion E(1 + αE) = ħ²k²/(2m), where E is the energy from the valley edge, k the wavevector from the valley minimum, m the mass at the edge and α the nonparabolicity. With k_B as Boltzmann's constant and T as the temperature, u = E/(k_B T) is the reduced energy and eta = αk_B T the dimensionless nonparabolicity.
-/

open Real

namespace AlloyDisorderAndNonparabolicDensityOf

/-- For two independent sites with a positive phase difference ph, the squared magnitude of the sum of their fluctuations with phase factors, averaged over the Si and Ge occupations, is 2·xs·(1 − xs). This is twice the variance of a single site. -/
theorem two_site_mean_square_eq_twice_variance (xs ph : ℝ) (hxs : 0 < xs) (hph : 0 < ph) :
    xs ^ 2 * (1 - xs) ^ 2 * (2 + 2 * cos ph) + (1 - xs) ^ 2 * xs ^ 2 * (2 + 2 * cos ph) + 2 * xs * (1 - xs) * ((1 - xs) ^ 2 + xs ^ 2 - 2 * xs * (1 - xs) * cos ph) = 2 * xs * (1 - xs) := by
  ring

/-- At fixed reduced energy u > 0, the density of states, in units of the parabolic one at energy k_B T, has the derivative (5/2)·u^(3/2) with respect to eta at eta = 0. -/
theorem deriv_density_of_states_at_zero_nonparabolicity (u : ℝ) (hu : 0 < u) :
    deriv (fun eta ↦ √u * √(1 + eta * u) * (1 + 2 * eta * u)) 0 = 5 / 2 * (√u) ^ 3 := by
  have hder : HasDerivAt (fun eta ↦ √u * √(1 + eta * u) * (1 + 2 * eta * u)) _ 0 :=
    (((((hasDerivAt_id' _).mul_const u).const_add 1).sqrt (by positivity)).const_mul (√u)).fun_mul ((((hasDerivAt_id' _).const_mul 2).mul_const u).const_add 1)
  rw [hder.deriv]
  grind

end AlloyDisorderAndNonparabolicDensityOf
